import Mathlib

/-!
# Critical overpotential for fracture of a solid electrolyte by plated metal

A surface crack in a linear elastic solid electrolyte is filled with incompressible metal, and more metal is plated into it from ions of charge number zs. None flows out. The metal has molar volume Vs and uniform pressure ps, measured relative to the surroundings. Fs is the Faraday constant.

mi is the electrochemical potential of the ions next to the crack, taken as independent of ps, and m0 the chemical potential of the metal at zero pressure. Eeq is the electrode potential at which ions and metal at zero pressure are in equilibrium. The local overpotential es, positive for plating, makes the electrode potential Eeq − es.

The crack has length ac, measured from the surface into the solid, and geometry factor Ys. ss is the compression normal to the crack plane, counted positive, Kc the fracture toughness, and etaf the critical overpotential. A net opening pressure q gives the stress intensity factor Ys·q·√(π·ac).
-/

open Real

namespace CriticalOverpotentialForFractureOfA

/-- The driving force for plating per mole of metal, which is the electrochemical potential of the ions and electrons minus the chemical potential of the compressed metal, equals the electrical work zs·Fs·es minus the pressure work Vs·ps. -/
theorem plating_driving_force_eq_electrical_work_sub_pressure_work (zs Fs Vs ps es mi m0 Eeq : ℝ) (hzs : 0 < zs) (hFs : 0 < Fs) (hVs : 0 < Vs)
    (hps : 0 < ps) (hes : 0 < es) (eEeq : Eeq = (mi - m0) / (zs * Fs)) :
    mi - zs * Fs * (Eeq - es) - (m0 + Vs * ps) = zs * Fs * es - Vs * ps := by
  subst eEeq
  field_simp
  ring

/-- At the critical overpotential etaf, the pressure zs·Fs·etaf/Vs at which plating stops, acting against the compression ss, gives a stress intensity factor equal to the fracture toughness Kc. -/
theorem stress_intensity_at_critical_overpotential_eq_toughness (zs Fs Vs ss ac Kc Ys etaf : ℝ) (hzs : 0 < zs) (hFs : 0 < Fs) (hVs : 0 < Vs)
    (hss : 0 < ss) (hac : 0 < ac) (hKc : 0 < Kc) (hYs : 0 < Ys)
    (eetaf : etaf = Vs / (zs * Fs) * (Kc / (Ys * √(π * ac)) + ss)) :
    Ys * (zs * Fs * etaf / Vs - ss) * √(π * ac) = Kc := by
  subst eetaf
  field_simp
  ring

end CriticalOverpotentialForFractureOfA
